import Mathlib

/-!
# Carrier transport and electrostatic voltage in a p-i-n diode

The intrinsic layer of a forward-biased p-i-n diode holds a neutral electron-hole plasma with equal electron and hole densities. Both carriers drift and diffuse, with constant mobilities un (electrons) and up (holes) and diffusion coefficients un·vt and up·vt. Here vt is the thermal voltage k_BT/q and qs is the elementary charge q. At a point x of the layer, ns is the common carrier density n, es the electric field and gs the density gradient dn/dx; x, field and electrical current densities count as positive from the p to the n contact.

The voltage across the plasma has an ohmic part, the drift voltage, and a part due to the density gradient, the Dember voltage. For a nearly uniform plasma with ideal injection at the contacts, the ratio of Dember to drift voltage is, at leading order, (un − up)²/(4·un·up).
-/

open Real

namespace CarrierTransportAndElectrostaticVoltageIn

/-- Dividing the electron and hole current densities by their respective mobilities and subtracting the second from the first cancels the electric field. What remains is 2qV_T times the density gradient dn/dx. -/
theorem density_gradient_from_electron_and_hole_currents (qs un up ns es gs vt : ℝ) (hqs : 0 < qs) (hun : 0 < un) (hup : 0 < up) (hns : 0 < ns)
    (hes : 0 < es) (hgs : 0 < gs) (hvt : 0 < vt) :
    (qs * un * ns * es + qs * un * vt * gs) / un - (qs * up * ns * es - qs * up * vt * gs) / up = 2 * qs * vt * gs := by
  field_simp
  ring

/-- With the drift voltage as the unit, the drift voltage and the Dember voltage (μₙ − μₚ)²/(4μₙμₚ) add up to (μₙ + μₚ)²/(4μₙμₚ). -/
theorem drift_plus_dember_voltage_relative_to_drift_voltage (un up : ℝ) (hun : 0 < un) (hup : 0 < up) :
    1 + (un - up) ^ 2 / (4 * un * up) = (un + up) ^ 2 / (4 * un * up) := by
  field_simp
  ring

end CarrierTransportAndElectrostaticVoltageIn
